import Mathlib

/-!
# Positron trapping at vacancies: lifetimes, line shape and capture rate

A positron starts in the bulk of a crystal at time t = 0. It annihilates there at the constant rate rb or is captured at the constant rate k by vacancies of one kind, uniformly distributed. A captured positron does not escape and annihilates at the constant rate rd < rb.

nb is the probability that the positron is alive in the bulk at time t, and eta is the trapped fraction. The lifetime spectrum, normalised to one annihilation, has components with decay rates rb + k and rd and areas i1 and i2; tav is the mean lifetime.

sb, sd and smix are the central-window fractions of the counted annihilation line for bulk, vacancy and all annihilations; wb, wd and wmix are the wing-window fractions. Both states are counted equally well.

For the sensitivity, a is the mean lifetime, tb = 1/rb, td = 1/rd, et is the trapped fraction and y = k/rb.
-/

open Real

namespace PositronTrappingAtVacanciesLifetimesLine

/-- The time derivative of the exponential bulk population is minus the sum of the bulk annihilation rate and the capture rate, times that population. -/
theorem bulk_population_satisfies_rate_equation (rb k t nb : ℝ) (hrb : 0 < rb) (hk : 0 < k) (ht : 0 < t)
    (enb : nb = exp ((-(rb + k)) * t)) :
    deriv (fun t ↦ exp ((-(rb + k)) * t)) t = (-(rb + k)) * nb := by
  subst enb
  have hder : HasDerivAt (fun t ↦ exp ((-(rb + k)) * t)) _ t :=
    ((hasDerivAt_id' _).const_mul (-(rb + k))).exp
  rw [hder.deriv]
  ring

/-- The intensities of the two components, each multiplied by its decay rate, add up to the bulk annihilation rate. -/
theorem rate_weighted_intensities_sum_to_bulk_rate (rb rd k i1 i2 : ℝ) (hrb : 0 < rb) (hrd : 0 < rd) (hk : 0 < k) (hne : rb - rd + k ≠ 0)
    (ei1 : i1 = (rb - rd) / (rb - rd + k)) (ei2 : i2 = k / (rb - rd + k)) :
    i1 * (rb + k) + i2 * rd = rb := by
  subst ei2 ei1
  field_simp
  ring

/-- The mean lifetime from the two spectral components equals the average of the bulk and vacancy lifetimes, weighted by the untrapped and trapped fractions. -/
theorem mean_lifetime_eq_weighted_bulk_and_vacancy_lifetimes (rb rd k eta i1 i2 tav : ℝ) (hrb : 0 < rb) (hrd : 0 < rd) (hk : 0 < k)
    (hne : rb - rd + k ≠ 0) (eeta : eta = k / (rb + k))
    (ei1 : i1 = (rb - rd) / (rb - rd + k)) (ei2 : i2 = k / (rb - rd + k))
    (etav : tav = i1 / (rb + k) + i2 / rd) :
    tav = (1 - eta) / rb + eta / rd := by
  subst etav ei2 ei1 eeta
  field_simp
  ring

/-- The mean lifetime is the short component's lifetime plus the trapped fraction times the vacancy lifetime. -/
theorem mean_lifetime_eq_bulk_time_plus_vacancy_time (rb rd k eta i1 i2 tav : ℝ) (hrb : 0 < rb) (hrd : 0 < rd) (hk : 0 < k)
    (hne : rb - rd + k ≠ 0) (eeta : eta = k / (rb + k))
    (ei1 : i1 = (rb - rd) / (rb - rd + k)) (ei2 : i2 = k / (rb - rd + k))
    (etav : tav = i1 / (rb + k) + i2 / rd) :
    1 / (rb + k) + eta / rd = tav := by
  subst etav ei2 ei1 eeta
  field_simp
  ring

/-- In the plane of central and wing fractions, the point for all annihilations lies on the straight line through the bulk and vacancy points. -/
theorem line_shape_parameters_lie_on_bulk_vacancy_line (rb k sb sd wb wd eta smix wmix : ℝ) (hrb : 0 < rb) (hk : 0 < k) (hsb : 0 < sb)
    (hsd : 0 < sd) (hwb : 0 < wb) (hwd : 0 < wd) (hne : sd - sb ≠ 0)
    (eeta : eta = k / (rb + k)) (esmix : smix = (1 - eta) * sb + eta * sd)
    (ewmix : wmix = (1 - eta) * wb + eta * wd) :
    wmix - wb = (wd - wb) / (sd - sb) * (smix - sb) := by
  subst ewmix esmix eeta
  field_simp
  ring

/-- The capture rate equals the bulk annihilation rate times the difference between mean and bulk lifetimes, divided by the difference between vacancy and mean lifetimes. -/
theorem capture_rate_from_mean_lifetime (rb rd k i1 i2 tav : ℝ) (hrb : 0 < rb) (hrd : 0 < rd) (hk : 0 < k)
    (hne : rb - rd + k ≠ 0) (hne1 : 1 / rd - tav ≠ 0) (ei1 : i1 = (rb - rd) / (rb - rd + k))
    (ei2 : i2 = k / (rb - rd + k)) (etav : tav = i1 / (rb + k) + i2 / rd) :
    rb * (tav - 1 / rb) / (1 / rd - tav) = k := by
  subst etav ei2 ei1
  grind

/-- The capture rate equals the bulk annihilation rate times the difference between the overall and bulk central fractions, divided by the difference between the vacancy and overall central fractions. -/
theorem capture_rate_from_central_line_fraction (rb k sb sd eta smix : ℝ) (hrb : 0 < rb) (hk : 0 < k) (hsb : 0 < sb) (hsd : 0 < sd)
    (hne : sd - smix ≠ 0) (eeta : eta = k / (rb + k))
    (esmix : smix = (1 - eta) * sb + eta * sd) :
    rb * (smix - sb) / (sd - smix) = k := by
  subst esmix eeta
  grind

/-- With the bulk and vacancy lifetimes fixed, the derivative of the ratio y with respect to the mean lifetime, divided by y, is 1/((td − tb) · et · (1 − et)). -/
theorem relative_sensitivity_of_capture_ratio_to_mean_lifetime (a tb td et y : ℝ) (ha : 0 < a) (htb : 0 < tb) (htd : 0 < td) (hne : td - tb ≠ 0)
    (hne1 : td - a ≠ 0) (hne2 : y ≠ 0) (hne3 : (td - tb) * et * (1 - et) ≠ 0)
    (eet : et = (a - tb) / (td - tb)) (ey : y = (a - tb) / (td - a)) :
    deriv (fun a ↦ (a - tb) / (td - a)) a / y = 1 / ((td - tb) * et * (1 - et)) := by
  subst ey eet
  have hder : HasDerivAt (fun a ↦ (a - tb) / (td - a)) _ a :=
    ((hasDerivAt_id' _).sub_const tb).fun_div ((hasDerivAt_id' _).const_sub td) hne1
  rw [hder.deriv]
  grind

end PositronTrappingAtVacanciesLifetimesLine
